import Mathlib

/-!
# Receding contact line in the small-angle wedge model

A solid is withdrawn from a Newtonian liquid, and the contact line recedes relative to the solid, towards the liquid. Near the line the liquid is a straight wedge of small angle, without slip on the solid, shear from the gas, inertia or weight. The solid is uniform and shows no hysteresis. The power of the unbalanced surface tension is dissipated entirely by viscous flow in the wedge, between two constant cutoff distances from the line.

vis is the viscosity, ten the surface tension, t the dynamic contact angle and te the equilibrium contact angle, both in radians. Lg is the natural logarithm of the ratio of the outer to the inner cutoff distance. Us is the receding speed of the line relative to the solid at angle t, and Um is the maximum of this speed over the angle in the model.
-/

open Real

namespace RecedingContactLineInTheSmall

/-- At the receding speed Us, the small-angle power of the unbalanced tension equals the viscous dissipation in the wedge, both per unit length of contact line. -/
theorem tension_power_eq_viscous_dissipation (vis ten t te Lg Us : ℝ) (hvis : 0 < vis) (hten : 0 < ten) (ht : 0 < t) (hte : 0 < te)
    (hLg : 0 < Lg) (eUs : Us = ten * t * (te ^ 2 - t ^ 2) / (6 * vis * Lg)) :
    ten * (te ^ 2 - t ^ 2) * Us / 2 = 3 * vis * Lg * Us ^ 2 / t := by
  subst eUs
  field_simp
  ring

/-- When the dynamic angle is the equilibrium angle divided by √3, the formula for the receding speed gives the value Um. -/
theorem speed_at_equilibrium_angle_div_sqrt_three (vis ten te Lg Um : ℝ) (hvis : 0 < vis) (hten : 0 < ten) (hte : 0 < te) (hLg : 0 < Lg)
    (eUm : Um = ten * te ^ 3 / (9 * √3 * vis * Lg)) :
    ten * (te / √3) * (te ^ 2 - (te / √3) ^ 2) / (6 * vis * Lg) = Um := by
  subst eUm
  field_simp
  rw [Real.sq_sqrt (by positivity)]
  ring

/-- The difference between Um and the receding speed at angle t equals ten/(6·vis·Lg) times the square of t − te/√3 times the sum t + 2·te/√3. -/
theorem speed_difference_factorization (vis ten t te Lg Um Us : ℝ) (hvis : 0 < vis) (hten : 0 < ten) (ht : 0 < t) (hte : 0 < te)
    (hLg : 0 < Lg) (eUm : Um = ten * te ^ 3 / (9 * √3 * vis * Lg))
    (eUs : Us = ten * t * (te ^ 2 - t ^ 2) / (6 * vis * Lg)) :
    Um - Us = ten * (t - te / √3) ^ 2 * (t + 2 * te / √3) / (6 * vis * Lg) := by
  subst eUs eUm
  grind

end RecedingContactLineInTheSmall
